import Mathlib

/-!
# Etch selectivity of two films with different ion-energy thresholds

Two films, chlorinated Si (film 1) and SiO₂ (film 2), have fixed surface states and receive the same flux of Ar⁺ ions of a single energy E. In the model, each yield (Si atoms removed per ion) is zero up to a threshold Eᵢ and equals Yᵢ = Aᵢ(√E − √Eᵢ) above it, with 0 < E₁ < E₂ and constant slopes Aᵢ > 0. Above E₂ the selectivity is S = Y₁/Y₂.

The symbols are x = E, uu = √E, p = √E₁, q = √E₂, ka = A₁, kb = A₂, kr = A₁/A₂ and dl = q − p. The number s is a demanded selectivity, and t = s − kr. In the logarithmic variant, log(1 + x) replaces √E, x is the energy in a fixed unit, and p and q are the values of log(1 + x) at the two thresholds.
-/

open Real

namespace EtchSelectivityOfTwoFilmsWith

/-- For uu ≠ q, the derivative of the selectivity kr(uu − p)/(uu − q) with respect to the square root of the energy, uu, is −kr(q − p)/(uu − q)². -/
theorem selectivity_deriv_wrt_sqrt_energy (uu p q kr : ℝ) (huu : 0 < uu) (hp : 0 < p) (hq : 0 < q) (hkr : 0 < kr)
    (hne : uu - q ≠ 0) (hne1 : (uu - q) ^ 2 ≠ 0) :
    deriv (fun uu ↦ kr * (uu - p) / (uu - q)) uu = (-kr) * (q - p) / (uu - q) ^ 2 := by
  have hder : HasDerivAt (fun uu ↦ kr * (uu - p) / (uu - q)) _ uu :=
    (((hasDerivAt_id' _).sub_const p).const_mul kr).fun_div ((hasDerivAt_id' _).sub_const q) hne
  rw [hder.deriv]
  ring

/-- For √x ≠ q, the derivative of the yield ratio ka(√x − p)/(kb(√x − q)) with respect to the ion energy x is −(ka/kb)(q − p)/(2√x(√x − q)²). -/
theorem selectivity_deriv_wrt_energy (x p q ka kb : ℝ) (hx : 0 < x) (hp : 0 < p) (hq : 0 < q) (hka : 0 < ka) (hkb : 0 < kb)
    (hne : kb * (√x - q) ≠ 0) (hne1 : 2 * √x * (√x - q) ^ 2 ≠ 0) :
    deriv (fun x ↦ ka * (√x - p) / (kb * (√x - q))) x = (-(ka / kb)) * (q - p) / (2 * √x * (√x - q) ^ 2) := by
  have hder : HasDerivAt (fun x ↦ ka * (√x - p) / (kb * (√x - q))) _ x :=
    ((((hasDerivAt_id' _).sqrt (by positivity)).sub_const p).const_mul ka).fun_div ((((hasDerivAt_id' _).sqrt (by positivity)).sub_const q).const_mul kb) hne
  rw [hder.deriv]
  field_simp
  ring

/-- For √x ≠ q, the yield ratio equals the slope ratio ka/kb multiplied by 1 + (q − p)/(√x − q). -/
theorem selectivity_eq_slope_ratio_times_one_add_excess (x p q ka kb : ℝ) (hx : 0 < x) (hp : 0 < p) (hq : 0 < q) (hka : 0 < ka) (hkb : 0 < kb)
    (hne : kb * (√x - q) ≠ 0) (hne1 : √x - q ≠ 0) :
    ka * (√x - p) / (kb * (√x - q)) = ka / kb * (1 + (q - p) / (√x - q)) := by
  field_simp
  ring

/-- With the above-threshold yields, the difference Y₁ − sY₂ is a straight line in uu, with the value ka(q − p) at uu = q and the slope −kb(s − ka/kb). -/
theorem demand_difference_affine_in_sqrt_energy (uu p q ka kb s : ℝ) (huu : 0 < uu) (hp : 0 < p) (hq : 0 < q) (hka : 0 < ka)
    (hkb : 0 < kb) (hs : 0 < s) :
    ka * (uu - p) - s * kb * (uu - q) = ka * (q - p) - kb * (s - ka / kb) * (uu - q) := by
  field_simp
  ring

/-- For s ≠ kr, the two expressions q + kr(q − p)/(s − kr) and (sq − kr·p)/(s − kr) for the zero of the line Y₁ − sY₂ in uu are equal. -/
theorem demand_root_two_forms_agree (p q kr s : ℝ) (hp : 0 < p) (hq : 0 < q) (hkr : 0 < kr) (hs : 0 < s) (hne : s - kr ≠ 0) :
    q + kr * (q - p) / (s - kr) = (s * q - kr * p) / (s - kr) := by
  field_simp
  ring

/-- For s ≠ kr, the difference Y₁ − sY₂, formed from the above-threshold formulas with A₁ = kr·kb, vanishes at uu = (sq − kr·p)/(s − kr). -/
theorem demand_difference_vanishes_at_root (p q kb kr s : ℝ) (hp : 0 < p) (hq : 0 < q) (hkb : 0 < kb) (hkr : 0 < kr) (hs : 0 < s)
    (hne : s - kr ≠ 0) :
    kr * kb * ((s * q - kr * p) / (s - kr) - p) - s * kb * ((s * q - kr * p) / (s - kr) - q) = 0 := by
  field_simp
  ring

/-- For a demand that exceeds the slope ratio kr by t > 0, the selectivity at √E = p + dl + kr·dl/t equals the demand kr + t. -/
theorem selectivity_at_root_eq_demand (p kr t dl : ℝ) (hp : 0 < p) (hkr : 0 < kr) (ht : 0 < t) (hdl : 0 < dl)
    (hne : p + dl + kr * dl / t - p - dl ≠ 0) :
    kr * (p + dl + kr * dl / t - p) / (p + dl + kr * dl / t - p - dl) = kr + t := by
  grind

/-- For s ≠ kr and q ≠ p, the above-threshold yield formula of film 1 at √E = (sq − kr·p)/(s − kr), divided by its value at the second threshold, equals s/(s − kr), which contains neither threshold. -/
theorem yield_gain_at_root_independent_of_thresholds (p q kr s : ℝ) (hp : 0 < p) (hq : 0 < q) (hkr : 0 < kr) (hs : 0 < s) (hne : q - p ≠ 0)
    (hne1 : s - kr ≠ 0) :
    ((s * q - kr * p) / (s - kr) - p) / (q - p) = s / (s - kr) := by
  field_simp
  ring

/-- If both yields follow log(1 + x) in place of √E, the derivative of the selectivity with respect to x is −kr(q − p)/((1 + x)(log(1 + x) − q)²), wherever log(1 + x) ≠ q. -/
theorem selectivity_deriv_for_logarithmic_yields (x p q kr : ℝ) (hx : 0 < x) (hp : 0 < p) (hq : 0 < q) (hkr : 0 < kr)
    (hne : log (1 + x) - q ≠ 0) (hne1 : (log (1 + x) - q) ^ 2 ≠ 0) :
    deriv (fun x ↦ kr * (log (1 + x) - p) / (log (1 + x) - q)) x = (-kr) * (q - p) * (1 / (1 + x)) / (log (1 + x) - q) ^ 2 := by
  have hder : HasDerivAt (fun x ↦ kr * (log (1 + x) - p) / (log (1 + x) - q)) _ x :=
    (((((hasDerivAt_id' _).const_add 1).log (by positivity)).sub_const p).const_mul kr).fun_div ((((hasDerivAt_id' _).const_add 1).log (by positivity)).sub_const q) hne
  rw [hder.deriv]
  ring

/-- If the yield of film 1 is instead proportional to E − E₁, the selectivity is (uu² − p²)/(uu − q) up to a constant factor. For uu ≠ q, the derivative of this quotient with respect to uu is ((uu − q)² − (q² − p²))/(uu − q)². -/
theorem selectivity_deriv_for_linear_first_yield (uu p q : ℝ) (huu : 0 < uu) (hp : 0 < p) (hq : 0 < q) (hne : uu - q ≠ 0)
    (hne1 : (uu - q) ^ 2 ≠ 0) :
    deriv (fun uu ↦ (uu ^ 2 - p ^ 2) / (uu - q)) uu = ((uu - q) ^ 2 - (q ^ 2 - p ^ 2)) / (uu - q) ^ 2 := by
  have hder : HasDerivAt (fun uu ↦ (uu ^ 2 - p ^ 2) / (uu - q)) _ uu :=
    (((hasDerivAt_id' _).fun_pow 2).sub_const (p ^ 2)).fun_div ((hasDerivAt_id' _).sub_const q) hne
  rw [hder.deriv]
  ring

end EtchSelectivityOfTwoFilmsWith
